import Mathlib

/-!
# Photoacid measured with an indicator dye at finite proton binding

Photoacid from an exposed resist film is extracted into acetonitrile containing the dianion In²⁻ of tetrabromophenol blue, which takes up a proton: In²⁻ + H⁺ ⇌ HIn⁻. The acid is fully dissociated, each dianion binds at most one proton, and the solution is at equilibrium with constant activity coefficients.

H is the total acid concentration, D the total dye concentration, x the concentration of HIn⁻ (found from the absorbance change), and Ks the binding constant. The free proton concentration is H − x and the free dianion concentration is D − x. Mass action, Ks = x/[(H − x)(D − x)], gives the quadratic x² − (H + D + 1/Ks)x + HD = 0. Solved for the total acid, it gives x + x/[Ks(D − x)]; Hx denotes this total acid concentration inferred from x.
-/

open Real

namespace PhotoacidMeasuredWithAnIndicatorDye

/-- For positive H, D and Ks, the discriminant (H + D + 1/Ks)² − 4HD of the quadratic for the protonated dye concentration equals (H − D)² + 2(H + D)/Ks + 1/Ks². -/
theorem binding_quadratic_discriminant_eq_sum (H D Ks : ℝ) (hH : 0 < H) (hD : 0 < D) (hKs : 0 < Ks) :
    (H + D + 1 / Ks) ^ 2 - 4 * H * D = (H - D) ^ 2 + 2 * (H + D) / Ks + 1 / Ks ^ 2 := by
  ring

/-- At fixed D and Ks, and for x ≠ D, the derivative of the inferred total acid concentration x + x/[Ks(D − x)] with respect to the protonated dye concentration x is 1 + D/[Ks(D − x)²]. -/
theorem deriv_total_acid_wrt_protonated_dye (D Ks x : ℝ) (hD : 0 < D) (hKs : 0 < Ks) (hx : 0 < x) (hne : Ks * (D - x) ≠ 0)
    (hne1 : Ks * (D - x) ^ 2 ≠ 0) :
    deriv (fun x ↦ x + x / (Ks * (D - x))) x = 1 + D / (Ks * (D - x) ^ 2) := by
  have hder : HasDerivAt (fun x ↦ x + x / (Ks * (D - x))) _ x :=
    (hasDerivAt_id' _).fun_add ((hasDerivAt_id' _).fun_div (((hasDerivAt_id' _).const_sub D).const_mul Ks) hne)
  rw [hder.deriv]
  field_simp
  ring

/-- At fixed x and D with x ≠ D, Ks times the derivative of the inferred total acid concentration with respect to Ks equals −(Hx − x), the negative of the free proton concentration. -/
theorem binding_constant_mul_deriv_total_acid_eq_neg_free_acid (D Ks x Hx : ℝ) (hD : 0 < D) (hKs : 0 < Ks) (hx : 0 < x) (hne : Ks * (D - x) ≠ 0)
    (eHx : Hx = x + x / (Ks * (D - x))) :
    Ks * deriv (fun Ks ↦ x + x / (Ks * (D - x))) Ks = -(Hx - x) := by
  subst eHx
  have hder : HasDerivAt (fun Ks ↦ x + x / (Ks * (D - x))) _ Ks :=
    ((hasDerivAt_const _ x).fun_div ((hasDerivAt_id' _).mul_const (D - x)) hne).const_add x
  rw [hder.deriv]
  field_simp
  ring

end PhotoacidMeasuredWithAnIndicatorDye
